import Mathlib

/-!
# Coupling and momentum scale in a two-dimensional quantum antiferromagnet

The staggered moment of an isotropic square-lattice antiferromagnet is described by a slowly varying unit vector 𝐧. At low temperature T, its long-distance part follows a classical model with action (1/2g_B)∫(∇𝐧)². The response to a uniform twist gives 1/g_B as a series in t = kT/ρ_s, where ρ_s is the spin stiffness at T = 0. The series contains a term in tA², where A is the sum over thermal frequencies ω and integral over wave vectors k of 1/(k² + ω²). Integrals are regularised dimensionally, and d is the number of spatial dimensions, continued to near 2.

The variable z is 2π/g, where g is the renormalised coupling (modified minimal subtraction) at momentum scale μ. Up to terms of order 1/z², ln(μ/Λ) = z − ln z + 1/(4z), where the constant scale Λ is fixed by this form.
-/

open Real

namespace CouplingAndMomentumScaleInA

/-- The two contributions to the coefficient of tA² in 1/g_B, 1 from the mean square of a component of 𝐧 and −(2/d)(1 − (d − 2)/(d − 3)) from the current correlations, add up to (d − 1)(d − 2)/(d(d − 3)). Here d is positive and not 3. -/
theorem two_loop_coefficient_of_inverse_coupling (d : ℝ) (hd : 0 < d) (hne : d - 3 ≠ 0) (hne1 : d * (d - 3) ≠ 0) :
    1 - 2 / d * (1 - (d - 2) / (d - 3)) = (d - 1) * (d - 2) / (d * (d - 3)) := by
  field_simp
  ring

/-- For z > 0, the truncated expression z − ln z + 1/(4z) for ln(μ/Λ) has the derivative 1 − 1/z − 1/(4z²) with respect to z. -/
theorem deriv_of_truncated_log_scale (z : ℝ) (hz : 0 < z) :
    deriv (fun z ↦ z - log z + 1 / (4 * z)) z = 1 - 1 / z - 1 / (4 * z ^ 2) := by
  have hder : HasDerivAt (fun z ↦ z - log z + 1 / (4 * z)) _ z :=
    ((hasDerivAt_id' _).fun_sub ((hasDerivAt_id' _).log (by positivity))).fun_add ((hasDerivAt_const _ 1).fun_div ((hasDerivAt_id' _).const_mul 4) (by positivity))
  rw [hder.deriv]
  ring

end CouplingAndMomentumScaleInA
